import Mathlib

/-!
# Copper Film Growth from a Cu(I) Precursor with Ligand Inhibition

A copper film grows from a gaseous precursor CuXL, where X is a ligand counted as X⁻ and L a neutral ligand. In a reversible exchange, CuXL puts CuX on a free surface site and releases L. Two neighbouring CuX then react irreversibly to one film atom Cu and gaseous CuX₂. All sites are alike, CuX occupies them at random, and L and CuX₂ occupy none.

P and PL are the partial pressures of CuXL and L at the surface. Per area and time, the exchange runs forward at a·P·(1 − θ) and backward at d·PL·θ, where θ is the fraction of sites holding CuX. This fraction is written t for the ring of sites and th in the rate law. Kq = a/d is the equilibrium constant of the exchange. rr is the number of copper atoms added to the film per area and time, and k is the coefficient in rr = k·th².
-/

open Real

namespace CopperFilmGrowthFromACu

/-- At the coverage (a/d)·P / (PL + (a/d)·P), the forward and reverse rates of the ligand exchange are equal. -/
theorem exchange_rates_equal_at_equilibrium_coverage (P PL a d : ℝ) (hP : 0 < P) (hPL : 0 < PL) (ha : 0 < a) (hd : 0 < d) :
    a * P * (1 - a / d * P / (PL + a / d * P)) = d * PL * (a / d * P / (PL + a / d * P)) := by
  field_simp
  ring

/-- On a ring of four sites, each filled at random with probability t, the arrangements with two, three and four CuX together contribute 4t² to the mean number of filled neighbouring pairs. -/
theorem mean_filled_pairs_on_ring_of_four_sites (t : ℝ) (ht : 0 < t) :
    4 * t ^ 2 * (1 - t) ^ 2 + 8 * t ^ 3 * (1 - t) + 4 * t ^ 4 = 4 * t ^ 2 := by
  ring

/-- With the equilibrium coverage th and the pair rate k·th², the copper rate equals k·Kq² times the square of the pressure ratio P/PL times the square of the free-site fraction 1 − th. -/
theorem copper_rate_from_pressure_ratio_and_free_sites (P PL Kq k th rr : ℝ) (hP : 0 < P) (hPL : 0 < PL) (hKq : 0 < Kq) (hk : 0 < k)
    (eth : th = Kq * P / (PL + Kq * P)) (err : rr = k * th ^ 2) :
    rr = k * Kq ^ 2 * (P / PL) ^ 2 * (1 - th) ^ 2 := by
  subst err eth
  field_simp
  ring

end CopperFilmGrowthFromACu
